import Mathlib

/-!
# The Arrhenius exponent during wafer warm-up on a hotplate

A resist-coated wafer warms up on a hotplate held at a constant temperature. The rate constant of the deprotection reaction in the resist follows the Arrhenius law, with a constant prefactor and a constant activation energy. The theorems concern the exponent of this law, −Es/(Rg·T) at absolute temperature T, and its linearisation about the plate temperature.

Es is the molar activation energy and Rg the gas constant. x is the absolute temperature as a variable, B the absolute temperature of the plate, and y the temperature deficit of the wafer, that is, plate temperature minus wafer temperature. The wafer is therefore at B − y.
-/

open Real

namespace TheArrheniusExponentDuringWaferWarm

/-- The derivative of the Arrhenius exponent −Es/(Rg·x) with respect to the temperature x is Es/(Rg·x²). -/
theorem deriv_arrhenius_exponent_wrt_temperature (x Es Rg : ℝ) (hx : 0 < x) (hEs : 0 < Es) (hRg : 0 < Rg) :
    deriv (fun x ↦ (-Es) / (Rg * x)) x = Es / (Rg * x ^ 2) := by
  have hder : HasDerivAt (fun x ↦ (-Es) / (Rg * x)) _ x :=
    (hasDerivAt_const _ (-Es)).fun_div ((hasDerivAt_id' _).const_mul Rg) (by positivity)
  rw [hder.deriv]
  field_simp
  ring

/-- The Arrhenius exponent at the wafer temperature minus that at the plate temperature equals the linearised difference −Es·y/(Rg·B²) times the ratio of plate temperature to wafer temperature. -/
theorem arrhenius_exponent_difference_eq_linearised_mul_temperature_ratio (Es Rg B y : ℝ) (hEs : 0 < Es) (hRg : 0 < Rg) (hB : 0 < B) (hy : 0 < y) (hne : B - y ≠ 0) :
    (-(Es / Rg)) * (1 / (B - y) - 1 / B) = (-(Es * y / (Rg * B ^ 2))) * (B / (B - y)) := by
  field_simp
  ring

end TheArrheniusExponentDuringWaferWarm
